import Mathlib

/-!
# Recombination through amphoteric dangling bonds at a silicon interface

Dangling bonds at an a-Si:H/c-Si interface are positive, neutral or negative. They are independent, in steady state and without thermal emission; N is their density per area, R the recombination rate per area. Neutral bonds capture electrons at rate cn0 and holes at rate cp0, positive bonds capture electrons at rate cnP, and negative bonds capture holes at rate cpM, all per defect in that state. The corresponding cross sections are kn0, kp0, knP and kpM. Abbreviations are Aa = 1 + cp0/cnP, Bb = 1 + cn0/cpM, ka = kp0/knP and kb = kn0/kpM. With electron density n, hole density p and common thermal velocity v, x = p/n and gx = R/(N·v·p). For n-type silicon at flat bands, with donor density N_D, excess density Δn and equilibrium holes neglected, n = N_D + Δn, p = Δn, S = R/Δn and z = N_D/Δn.
-/

open Real

namespace RecombinationThroughAmphotericDanglingBondsAt

/-- When neutral bonds capture no electrons (cn0 = 0), the recombination rate per defect is cp0/Aa. -/
theorem rate_without_electron_capture_by_neutral_bonds (cp0 cnP cpM Aa : ℝ) (hcp0 : 0 < cp0) (hcnP : 0 < cnP) (hcpM : 0 < cpM)
    (hne : 1 + cp0 / cnP + 0 / cpM ≠ 0) (eAa : Aa = 1 + cp0 / cnP) :
    (0 + cp0) / (1 + cp0 / cnP + 0 / cpM) = cp0 / Aa := by
  subst eAa
  ring

/-- The derivative of the logarithm of the recombination rate per defect with respect to cn0, taken at cn0 = 0, is 1/cp0 − 1/(Aa·cpM). -/
theorem log_derivative_of_rate_at_zero_neutral_electron_capture (cp0 cnP cpM Aa : ℝ) (hcp0 : 0 < cp0) (hcnP : 0 < cnP) (hcpM : 0 < cpM)
    (hne : 1 + cp0 / cnP + 0 / cpM ≠ 0) (eAa : Aa = 1 + cp0 / cnP) :
    deriv (fun cn0 ↦ log ((cn0 + cp0) / (1 + cp0 / cnP + cn0 / cpM))) 0 = 1 / cp0 - 1 / (Aa * cpM) := by
  subst eAa
  have hder : HasDerivAt (fun cn0 ↦ log ((cn0 + cp0) / (1 + cp0 / cnP + cn0 / cpM))) _ 0 :=
    (((hasDerivAt_id' _).add_const cp0).fun_div (((hasDerivAt_id' _).div_const cpM).const_add (1 + cp0 / cnP)) (by positivity)).log (by positivity)
  rw [hder.deriv]
  field_simp
  ring

/-- At cn0 = Aa·cpM, the recombination rate per defect is the arithmetic mean of cpM and cp0/Aa. -/
theorem rate_at_neutral_electron_capture_crossover (cp0 cnP cpM Aa : ℝ) (hcp0 : 0 < cp0) (hcnP : 0 < cnP) (hcpM : 0 < cpM)
    (eAa : Aa = 1 + cp0 / cnP) :
    (Aa * cpM + cp0) / (1 + cp0 / cnP + Aa * cpM / cpM) = (cpM + cp0 / Aa) / 2 := by
  subst eAa
  field_simp
  ring

/-- When positive bonds capture electrons at the rate cnP = cp0/Bb, the recombination rate per defect is (cn0 + cp0)/(2·Bb). -/
theorem rate_at_positive_bond_capture_crossover (cn0 cp0 cpM Bb : ℝ) (hcn0 : 0 < cn0) (hcp0 : 0 < cp0) (hcpM : 0 < cpM)
    (eBb : Bb = 1 + cn0 / cpM) :
    (cn0 + cp0) / (1 + cp0 / (cp0 / Bb) + cn0 / cpM) = (cn0 + cp0) / (2 * Bb) := by
  subst eBb
  field_simp
  ring

/-- The scaled rate R/(N·v·p), written as a fraction with denominator kb + x + ka·x², equals (kn0 + kp0·x)/(1 + ka·x + kb/x) divided by x. -/
theorem rate_per_hole_density_from_carrier_ratio (kn0 kp0 knP kpM x ka kb gx : ℝ) (hkn0 : 0 < kn0) (hkp0 : 0 < kp0) (hknP : 0 < knP)
    (hkpM : 0 < kpM) (hx : 0 < x) (eka : ka = kp0 / knP) (ekb : kb = kn0 / kpM)
    (egx : gx = (kn0 + kp0 * x) / (kb + x + ka * x ^ 2)) :
    gx = (kn0 + kp0 * x) / (1 + ka * x + kb / x) / x := by
  subst egx ekb eka
  field_simp
  ring

/-- The expression for R/(N·v·p) takes the value kpM, the hole capture cross section of negative bonds, at p/n = 0. -/
theorem scaled_rate_at_zero_hole_to_electron_ratio (kn0 kp0 knP kpM : ℝ) (hkn0 : 0 < kn0) (hkp0 : 0 < kp0) (hknP : 0 < knP) (hkpM : 0 < kpM)
    (hne : kn0 / kpM + 0 + kp0 / knP * 0 ^ 2 ≠ 0) :
    (kn0 + kp0 * 0) / (kn0 / kpM + 0 + kp0 / knP * 0 ^ 2) = kpM := by
  field_simp
  ring

/-- The expression for R/(N·v·n), written in terms of n/p, takes the value knP, the electron capture cross section of positive bonds, at n/p = 0. -/
theorem scaled_rate_at_zero_electron_to_hole_ratio (kn0 kp0 knP kpM : ℝ) (hkn0 : 0 < kn0) (hkp0 : 0 < kp0) (hknP : 0 < knP) (hkpM : 0 < kpM)
    (hne : 0 + kp0 / knP + kn0 / kpM * 0 ^ 2 ≠ 0) :
    (kn0 * 0 + kp0) / (0 + kp0 / knP + kn0 / kpM * 0 ^ 2) = knP := by
  field_simp
  ring

/-- At flat bands, the expression for S/(N·v) in terms of Δn/N_D takes the value kpM at Δn/N_D = 0. -/
theorem scaled_surface_recombination_velocity_at_zero_injection (kn0 kp0 knP kpM : ℝ) (hkn0 : 0 < kn0) (hkp0 : 0 < kp0) (hknP : 0 < knP) (hkpM : 0 < kpM)
    (hne : 0 + kp0 / knP * 0 ^ 2 / (1 + 0) + kn0 / kpM * (1 + 0) ≠ 0) :
    (kn0 * (1 + 0) + kp0 * 0) / (0 + kp0 / knP * 0 ^ 2 / (1 + 0) + kn0 / kpM * (1 + 0)) = kpM := by
  field_simp
  ring

/-- At flat bands, the derivative of the logarithm of S/(N·v) with respect to z = N_D/Δn, taken at z = 0, is kn0/(kn0 + kp0) + (ka − kb)/(1 + ka + kb). -/
theorem log_derivative_of_surface_recombination_velocity_at_high_injection (kn0 kp0 knP kpM ka kb : ℝ) (hkn0 : 0 < kn0) (hkp0 : 0 < kp0) (hknP : 0 < knP)
    (hkpM : 0 < kpM) (hne : 1 + kp0 / knP / (1 + 0) + kn0 / kpM * (1 + 0) ≠ 0)
    (eka : ka = kp0 / knP) (ekb : kb = kn0 / kpM) :
    deriv (fun z ↦ log ((kn0 * (1 + z) + kp0) / (1 + kp0 / knP / (1 + z) + kn0 / kpM * (1 + z)))) 0 = kn0 / (kn0 + kp0) + (ka - kb) / (1 + ka + kb) := by
  subst ekb eka
  have hder : HasDerivAt (fun z ↦ log ((kn0 * (1 + z) + kp0) / (1 + kp0 / knP / (1 + z) + kn0 / kpM * (1 + z)))) _ 0 :=
    (((((hasDerivAt_id' _).const_add 1).const_mul kn0).add_const kp0).fun_div ((((hasDerivAt_const _ (kp0 / knP)).fun_div ((hasDerivAt_id' _).const_add 1) (by positivity)).const_add 1).fun_add (((hasDerivAt_id' _).const_add 1).const_mul (kn0 / kpM))) (by positivity)).log (by positivity)
  rw [hder.deriv]
  field_simp
  ring

end RecombinationThroughAmphotericDanglingBondsAt
